import Mathlib

/-!
# Slurry pressure under a tilted wafer on a soft pad: exit condition and gap closing

A soft pad moves at speed U under a rigid tilted wafer of length L, separated by Newtonian slurry of viscosity μ. At distance x from the entry, the gap is h = h0−ax+p/K, with entry gap h0, tilt a, pad stiffness K and gauge pressure p, zero at both edges.

Define X = x/L, P = p/(KaL), ep = aL/h0, r = h0³K/(6μUL) (exit-layer length divided by L) and n = 1/(exp(1/r)−1). The relative gap closing is w = 1−h/h0 = ep·(X−P). Primes mean d/dX.

One-dimensional lubrication flow obeys ((1−w)³P′)′ = (P′−1)/r. Two consequences are taken as given. In the expansion P ≈ P0+ep·P1, the first-order coefficient is

P1 = 3n[(1+n/r)XY − nY(Y−1) − n(1+n)(Y−1)/r], with Y = exp(X/r).

For a long wafer, integrating once gives (1−w)³P′ = 1−w/(ep·r), with the constant fixed upstream, where the gap is uniform (w = 0) and the pressure rises linearly (P′ = 1).
-/

open Real

namespace SlurryPressureUnderATiltedWafer

/-- At the exit edge, where X = 1 and Y = exp(1/r), the first term in the bracket of P1 equals the sum of the two subtracted terms. The given expression for P1 is therefore zero there. -/
theorem first_order_pressure_correction_vanishes_at_exit (r n : ℝ) (hr : 0 < r) (hne : exp (1 / r) - 1 ≠ 0) (en : n = 1 / (exp (1 / r) - 1)) :
    (1 + n / r) * exp (1 / r) = n * exp (1 / r) * (exp (1 / r) - 1) + n * (1 + n) * (exp (1 / r) - 1) / r := by
  subst en
  field_simp
  ring

/-- For positive r, ep and w with w ≠ 1, the expression ep·(1 − P′) for the slope w′ of the relative gap closing, with P′ = (1 − w/(ep·r))/(1 − w)³ inserted, equals w·[1 − ep·r·(3 − 3w + w²)]/[r·(1 − w)³]. -/
theorem gap_closing_slope_in_factored_form (r ep w : ℝ) (hr : 0 < r) (hep : 0 < ep) (hw : 0 < w) (hne : (1 - w) ^ 3 ≠ 0)
    (hne1 : r * (1 - w) ^ 3 ≠ 0) :
    ep * (1 - (1 - w / (ep * r)) / (1 - w) ^ 3) = w * (1 - ep * r * (3 - 3 * w + w ^ 2)) / (r * (1 - w) ^ 3) := by
  grind

end SlurryPressureUnderATiltedWafer
